import Mathlib

/-!
# Noise and poles of a gm-C resonator with lagging transconductors

A gm-C resonator has two capacitors C, two gyrator transconductors with transfer gm/(1+sτ), and an instantaneous conductance g damping the band-pass node. Noise currents are white and independent, with noise factor ga for each transconductor and gd for the damping conductance. Set ω₀ = gm/C, q = g/gm = 1/Q, d = ω₀τ (dimensionless delay) and uu = q·d.

Two results of this model are taken as given. The stationary mean-square noise voltage at the band-pass node, in units of kT/C, is

[(1+uu)²(2·ga + gd·q) − gd·uu·d·(2+uu)/2] / Lam,

with Lam = q(1+uu)² − d(2+uu)²/2. The natural frequencies x = s/ω₀ satisfy x(x+q)(1+d·x)² + 1 = 0, or x(x+q) + 1/(1+d·x)² = 0. At x = iy, the polynomial has real part d²y⁴ − (1+2·uu)y² + 1, and for y ≠ 0 its imaginary part vanishes at y² = q/(d(2+uu)).
-/

open Real

namespace NoiseAndPolesOfAGm

/-- At zero delay, the expression for the mean-square noise in units of kT/C equals gd + 2·ga/q, that is, gd + 2·ga·Q. -/
theorem noise_at_zero_delay (q ga gd : ℝ) (hq : 0 < q) (hga : 0 < ga) (hgd : 0 < gd)
    (hne : q * (1 + q * 0) ^ 2 - 0 * (2 + q * 0) ^ 2 / 2 ≠ 0) :
    ((1 + q * 0) ^ 2 * (2 * ga + gd * q) - gd * (q * 0) * 0 * (2 + q * 0) / 2) / (q * (1 + q * 0) ^ 2 - 0 * (2 + q * 0) ^ 2 / 2) = gd + 2 * ga / q := by
  field_simp
  ring

/-- At fixed q, the derivative of the noise expression with respect to the dimensionless delay d, taken at d = 0, is 2/q = 2Q times the zero-delay noise gd + 2·ga/q. -/
theorem noise_slope_at_zero_delay (q ga gd : ℝ) (hq : 0 < q) (hga : 0 < ga) (hgd : 0 < gd)
    (hne : q * (1 + q * 0) ^ 2 - 0 * (2 + q * 0) ^ 2 / 2 ≠ 0) :
    deriv (fun d ↦ ((1 + q * d) ^ 2 * (2 * ga + gd * q) - gd * (q * d) * d * (2 + q * d) / 2) / (q * (1 + q * d) ^ 2 - d * (2 + q * d) ^ 2 / 2)) 0 = 2 / q * (gd + 2 * ga / q) := by
  have hder : HasDerivAt (fun d ↦ ((1 + q * d) ^ 2 * (2 * ga + gd * q) - gd * (q * d) * d * (2 + q * d) / 2) / (q * (1 + q * d) ^ 2 - d * (2 + q * d) ^ 2 / 2)) _ 0 :=
    ((((((hasDerivAt_id' _).const_mul q).const_add 1).fun_pow 2).mul_const (2 * ga + gd * q)).fun_sub ((((((hasDerivAt_id' _).const_mul q).const_mul gd).fun_mul (hasDerivAt_id' _)).fun_mul (((hasDerivAt_id' _).const_mul q).const_add 2)).div_const 2)).fun_div ((((((hasDerivAt_id' _).const_mul q).const_add 1).fun_pow 2).const_mul q).fun_sub (((hasDerivAt_id' _).fun_mul ((((hasDerivAt_id' _).const_mul q).const_add 2).fun_pow 2)).div_const 2)) (by positivity)
  rw [hder.deriv]
  field_simp
  ring

/-- For real x > 0, the derivative of the characteristic function x(x+q) + 1/(1+d·x)² with respect to the dimensionless delay d, taken at d = 0, is −2x. -/
theorem characteristic_function_slope_at_zero_delay (q x : ℝ) (hq : 0 < q) (hx : 0 < x) (hne : (1 + 0 * x) ^ 2 ≠ 0) :
    deriv (fun d ↦ x * (x + q) + 1 / (1 + d * x) ^ 2) 0 = (-2) * x := by
  have hder : HasDerivAt (fun d ↦ x * (x + q) + 1 / (1 + d * x) ^ 2) _ 0 :=
    ((hasDerivAt_const _ 1).fun_div ((((hasDerivAt_id' _).mul_const x).const_add 1).fun_pow 2) (by positivity)).const_add (x * (x + q))
  rw [hder.deriv]
  ring

/-- For positive q and d, the real part d²y⁴ − (1+2·uu)y² + 1 of the characteristic polynomial, evaluated at y² = q/(d(2+uu)), equals −2·Lam/(d(2+uu)²), where Lam is the denominator of the noise expression. -/
theorem characteristic_real_part_in_terms_of_noise_denominator (q d uu Lam : ℝ) (hq : 0 < q) (hd : 0 < d) (euu : uu = q * d)
    (eLam : Lam = q * (1 + uu) ^ 2 - d * (2 + uu) ^ 2 / 2) :
    d ^ 2 * (q / (d * (2 + uu))) ^ 2 - (1 + 2 * uu) * q / (d * (2 + uu)) + 1 = (-2) * Lam / (d * (2 + uu) ^ 2) := by
  subst eLam euu
  field_simp
  ring

end NoiseAndPolesOfAGm
